import Mathlib

/-!
# Impurity level width and kinetic estimate of heat transport in a d-wave superconducting plane

A superconducting plane with gap Δ₀cos2φ is modelled by four nodal cones with Fermi velocity vf, gap velocity vt (the gap's slope along the Fermi line) and energy cutoff p0; ħ = 1 and b = π·vf·vt. Unitary point impurities of density nᵢ, treated in the self-consistent T-matrix approximation, produce a zero-energy level width g. With u = g², it obeys u·ln(1 + p0²/u) = nᵢb. The symbol q stands for the logarithm ln(1 + p0²/u).

Taken as given are the zero-energy density of states N(0) = 2gq/(πb), the mean squared group velocity along x, ⟨vₓ²⟩ = (vf² + vt²)/4, and the lifetime τ = 1/(2g). As the temperature T → 0, the sheet thermal conductance divided by T is proportional to a transport function L. Its Kubo value for g ≪ p0 is the universal L₀ = (vf/vt + vt/vf)/π²; its kinetic estimate is N(0)⟨vₓ²⟩τ.
-/

open Real

namespace ImpurityLevelWidthAndKineticEstimate

/-- For positive cutoff p0 and squared width u, the left side u·ln(1 + p0²/u) of the width equation has the derivative ln(1 + p0²/u) − p0²/(p0² + u) with respect to u. -/
theorem width_equation_derivative_in_squared_width (p0 u : ℝ) (hp0 : 0 < p0) (hu : 0 < u) :
    deriv (fun u ↦ u * log (1 + p0 ^ 2 / u)) u = log (1 + p0 ^ 2 / u) - p0 ^ 2 / (p0 ^ 2 + u) := by
  have hder : HasDerivAt (fun u ↦ u * log (1 + p0 ^ 2 / u)) _ u :=
    (hasDerivAt_id' _).fun_mul ((((hasDerivAt_const _ (p0 ^ 2)).fun_div (hasDerivAt_id' _) (by positivity)).const_add 1).log (by positivity))
  rw [hder.deriv]
  field_simp
  ring

/-- For positive g, vf, vt and q, the product N(0)⟨vₓ²⟩τ equals q/4 times the universal value L₀. The explicit factors of the width g cancel, while the logarithm q remains. -/
theorem kinetic_estimate_eq_quarter_log_times_universal_value (g vf vt q : ℝ) (hg : 0 < g) (hvf : 0 < vf) (hvt : 0 < vt) (hq : 0 < q) :
    2 * g * q / (π * π * vf * vt) * ((vf ^ 2 + vt ^ 2) / 4) / (2 * g) = q / 4 * (vf / vt + vt / vf) / π ^ 2 := by
  field_simp

end ImpurityLevelWidthAndKineticEstimate
